import Mathlib

/-!
# Constant and composition-dependent interactions in a Mo-Ta crystal

In a crystal of Mo and Ta, the occupation of a site is +1 for Ta and −1 for Mo, and the energy is taken to depend on the occupations alone. The reference value s is the mean occupation, 2x − 1 at Ta fraction x. For three sites with occupations s1, s2, s3, Esig is the energy. j0 is the constant interaction of the empty cluster, and j1 to j123 are those of the sites named by the digits. g0 to g23 are the corresponding s-dependent interactions, which multiply products of deviations from s. For two separate crystals, s1 and s2 are instead their mean occupations, and f is the fraction of all sites in the first. In a bcc crystal, jp is the constant interaction of nearest-neighbour pairs, and jt that of triangles with two nearest-neighbour sides and one second-neighbour side.
-/

open Real

namespace ConstantAndCompositionDependentInteractionsIn

/-- The energy of three sites, given by constant interactions and products of occupations, equals an expansion in products of the deviations from s. Its coefficients are the s-dependent interactions, with j123 unchanged for the triplet. -/
theorem three_site_energy_in_deviations_from_mean (s s1 s2 s3 j0 j1 j2 j3 j12 j13 j23 j123 Esig g0 g1 g12 g13 g2 g23 g3 : ℝ)
    (eEsig : Esig = j0 + j1 * s1 + j2 * s2 + j3 * s3 + j12 * s1 * s2 + j13 * s1 * s3 + j23 * s2 * s3 + j123 * s1 * s2 * s3)
    (eg0 : g0 = j0 + (j1 + j2 + j3) * s + (j12 + j13 + j23) * s ^ 2 + j123 * s ^ 3)
    (eg1 : g1 = j1 + (j12 + j13) * s + j123 * s ^ 2) (eg12 : g12 = j12 + j123 * s)
    (eg13 : g13 = j13 + j123 * s) (eg2 : g2 = j2 + (j12 + j23) * s + j123 * s ^ 2)
    (eg23 : g23 = j23 + j123 * s) (eg3 : g3 = j3 + (j13 + j23) * s + j123 * s ^ 2) :
    Esig = g0 + g1 * (s1 - s) + g2 * (s2 - s) + g3 * (s3 - s) + g12 * (s1 - s) * (s2 - s) + g13 * (s1 - s) * (s3 - s) + g23 * (s2 - s) * (s3 - s) + j123 * (s1 - s) * (s2 - s) * (s3 - s) := by
  subst eg3 eg23 eg2 eg13 eg12 eg1 eg0 eEsig
  ring

/-- The constant interaction j1 of site 1 is recovered from the s-dependent interactions, at a single value of s, of the clusters that contain this site. -/
theorem constant_point_interaction_from_s_dependent_ones (s j1 j12 j13 j123 g1 g12 g13 : ℝ) (eg1 : g1 = j1 + (j12 + j13) * s + j123 * s ^ 2)
    (eg12 : g12 = j12 + j123 * s) (eg13 : g13 = j13 + j123 * s) :
    g1 - s * (g12 + g13) + s ^ 2 * j123 = j1 := by
  subst eg13 eg12 eg1
  ring

/-- For two crystals with fractions f and 1 − f of the sites, the weighted mean of their squared mean occupations, minus the square of the overall mean occupation, equals f(1 − f)(s1 − s2)². -/
theorem mean_square_composition_difference_of_two_crystals (s1 s2 f : ℝ) :
    f * s1 ^ 2 + (1 - f) * s2 ^ 2 - (f * s1 + (1 - f) * s2) ^ 2 = f * (1 - f) * (s1 - s2) ^ 2 := by
  ring

/-- In a bcc crystal with one quarter Ta, the pair and triplet energy per site with Ta on one of four equal sublattices, minus that of a large random arrangement, is −jp + (15/2) jt. -/
theorem ordering_energy_at_one_quarter_ta (jp jt : ℝ) :
    jp * (1 + (-1)) * ((-1) + (-1)) + 3 * jt * (1 * (-1) * ((-1) + (-1)) + (-1) * (-1) * (1 + (-1))) - (4 * jp * ((-1) / 2) ^ 2 + 12 * jt * ((-1) / 2) ^ 3) = (-jp) + 15 / 2 * jt := by
  ring

end ConstantAndCompositionDependentInteractionsIn
